import Mathlib

/-!
# Memory window and endurance of a ferroelectric transistor with trapped charge

A ferroelectric transistor stores states L and H (low and high threshold) with polarisations PLs, PHs (positive towards the channel) and trapped interface charges per area QLs, QHs, all unchanged by reading. For polarisation P and charge Q, the threshold voltage is taken from one-dimensional electrostatics as vfb + ps + Ds·ti/ei + (Ds−P−Q)·tf/ef. Here vfb is the flat-band voltage at P=Q=0; ps and Ds are the semiconductor's surface potential and displacement at threshold; tf, ti are the thicknesses and ef, ei the absolute permittivities (ε₀ included) of ferroelectric and interlayer.

After N write cycles, QHs−QLs is assumed to equal b1·N^a1, while dps = PLs−PHs stays constant. The memory window (threshold difference) reaches the required minimum m1 at the endurance N_end, whose logarithm is lnNs = ln((dps−e1·m1/t1)/b1)/a1. Here e1 and t1 are the ferroelectric's absolute permittivity and thickness.
-/

open Real

namespace MemoryWindowAndEnduranceOfA

/-- The threshold voltage of state H minus that of state L equals tf·(ΔP − ΔQ)/ef, where ΔP = PLs − PHs and ΔQ = QHs − QLs. -/
theorem memory_window_from_polarisation_and_trapped_charge (ef ei tf ti Ds ps vfb PLs PHs QLs QHs : ℝ) (hef : 0 < ef) (hei : 0 < ei) (htf : 0 < tf)
    (hti : 0 < ti) (hDs : 0 < Ds) (hps : 0 < ps) (hvfb : 0 < vfb) :
    vfb + ps + Ds * ti / ei + (Ds - PHs - QHs) * tf / ef - (vfb + ps + Ds * ti / ei + (Ds - PLs - QLs) * tf / ef) = tf * (PLs - PHs - (QHs - QLs)) / ef := by
  ring

/-- The average of the two threshold voltages equals the state-independent part vfb + ps + Ds·(ti/ei + tf/ef) minus (PLs + PHs + QLs + QHs)·tf/(2·ef). -/
theorem midpoint_of_threshold_voltages (ef ei tf ti Ds ps vfb PLs PHs QLs QHs : ℝ) (hef : 0 < ef) (hei : 0 < ei) (htf : 0 < tf)
    (hti : 0 < ti) (hDs : 0 < Ds) (hps : 0 < ps) (hvfb : 0 < vfb) :
    (vfb + ps + Ds * ti / ei + (Ds - PHs - QHs) * tf / ef + (vfb + ps + Ds * ti / ei + (Ds - PLs - QLs) * tf / ef)) / 2 = vfb + ps + Ds * (ti / ei + tf / ef) - (PLs + PHs + QLs + QHs) * tf / (2 * ef) := by
  ring

/-- The memory window equals the ferroelectric thickness times the field in the ferroelectric at the threshold of state H minus that at the threshold of state L, each field being (Ds − P − Q)/ef. -/
theorem memory_window_eq_thickness_times_field_difference (ef ei tf ti Ds ps vfb PLs PHs QLs QHs : ℝ) (hef : 0 < ef) (hei : 0 < ei) (htf : 0 < tf)
    (hti : 0 < ti) (hDs : 0 < Ds) (hps : 0 < ps) (hvfb : 0 < vfb) :
    vfb + ps + Ds * ti / ei + (Ds - PHs - QHs) * tf / ef - (vfb + ps + Ds * ti / ei + (Ds - PLs - QLs) * tf / ef) = tf * ((Ds - PHs - QHs) / ef - (Ds - PLs - QLs) / ef) := by
  ring

/-- With the other parameters fixed, the growth exponent a1 times the derivative of ln N_end with respect to a1 equals −ln N_end. -/
theorem log_sensitivity_of_endurance_to_growth_exponent (dps e1 m1 t1 a1 b1 lnNs : ℝ) (hdps : 0 < dps) (he1 : 0 < e1) (hm1 : 0 < m1)
    (ht1 : 0 < t1) (ha1 : 0 < a1) (hb1 : 0 < b1)
    (elnNs : lnNs = log ((dps - e1 * m1 / t1) / b1) / a1) :
    a1 * deriv (fun a1 ↦ log ((dps - e1 * m1 / t1) / b1) / a1) a1 = -lnNs := by
  subst elnNs
  have hder : HasDerivAt (fun a1 ↦ log ((dps - e1 * m1 / t1) / b1) / a1) _ a1 :=
    (hasDerivAt_const _ (log ((dps - e1 * m1 / t1) / b1))).fun_div (hasDerivAt_id' _) (by positivity)
  rw [hder.deriv]
  field_simp
  ring

end MemoryWindowAndEnduranceOfA
